import Mathlib

/-!
# Pumping power of a laminar nanofluid channel at fixed heat transfer coefficient

A round channel of length Ls carries fully developed laminar flow at volume rate Qs under uniform wall heat flux q. The required heat transfer coefficient hs fixes the diameter D = Nus·k/hs (Nus: Nusselt number). The Hagen–Poiseuille pumping power 128·μ·Ls·Qs²/(π·D⁴) is assumed. The base liquid has conductivity k = ks, viscosity μ = mus and pumping power Pbase; at particle volume fraction ph these become ks·(1+As·ph), mus·(1+Bs·ph) and Pnano. With s the radial coordinate over the channel radius R, w = 1−s² is the velocity shape, and theta is wall minus local temperature in units of qR/k.

The particles are non-interacting spheres with kap times the liquid's conductivity. In an applied temperature gradient, gin is the ratio of interior to applied gradient. The exterior temperature has radial factor x−β/x², where x is the distance from the centre in sphere radii and β = (kap−1)/(kap+2).
-/

open Real

namespace PumpingPowerOfALaminarNanofluid

/-- The two-mode temperature profile theta = w/2 + w²/4, with w = 1 − s², equals 3/4 − s² + s⁴/4. -/
theorem two_mode_temperature_profile_expanded (s w theta : ℝ) (hs : 0 < s) (ew : w = 1 - s ^ 2) (etheta : theta = w / 2 + w ^ 2 / 4) :
    theta = 3 / 4 - s ^ 2 + s ^ 4 / 4 := by
  subst etheta ew
  ring

/-- With the diameter set to Nus·ks/hs, the Hagen–Poiseuille pumping power equals 128·Ls·Qs²·hs⁴/(π·Nus⁴) times mus/ks⁴, the viscosity over the fourth power of the conductivity. -/
theorem pumping_power_at_fixed_heat_transfer_coefficient (mus ks Ls Qs hs Nus Pbase : ℝ) (hmus : 0 < mus) (hks : 0 < ks) (hLs : 0 < Ls)
    (hQs : 0 < Qs) (hhs : 0 < hs) (hNus : 0 < Nus)
    (ePbase : Pbase = 128 * mus * Ls * Qs ^ 2 / (π * (Nus * ks / hs) ^ 4)) :
    Pbase = 128 * Ls * Qs ^ 2 * hs ^ 4 / (π * Nus ^ 4) * mus / ks ^ 4 := by
  subst ePbase
  field_simp

/-- For channels sized to the same heat transfer coefficient, with the same length, flow rate and Nusselt number, the ratio of nanofluid to base-liquid pumping power is (1 + Bs·ph)/(1 + As·ph)⁴. -/
theorem nanofluid_to_base_pumping_power_ratio (mus ks Ls Qs hs Nus As Bs ph Pbase Pnano : ℝ) (hmus : 0 < mus) (hks : 0 < ks)
    (hLs : 0 < Ls) (hQs : 0 < Qs) (hhs : 0 < hs) (hNus : 0 < Nus) (hAs : 0 < As)
    (hBs : 0 < Bs) (hph : 0 < ph)
    (ePbase : Pbase = 128 * mus * Ls * Qs ^ 2 / (π * (Nus * ks / hs) ^ 4))
    (ePnano : Pnano = 128 * mus * (1 + Bs * ph) * Ls * Qs ^ 2 / (π * (Nus * ks * (1 + As * ph) / hs) ^ 4)) :
    Pnano / Pbase = (1 + Bs * ph) / (1 + As * ph) ^ 4 := by
  subst ePnano ePbase
  field_simp

/-- The threshold ((1 + As·ph)⁴ − 1)/ph for the viscosity coefficient Bs equals 4·As + 6·As²·ph + 4·As³·ph² + As⁴·ph³. -/
theorem finite_loading_viscosity_threshold_expanded (As ph : ℝ) (hAs : 0 < As) (hph : 0 < ph) :
    ((1 + As * ph) ^ 4 - 1) / ph = 4 * As + 6 * As ^ 2 * ph + 4 * As ^ 3 * ph ^ 2 + As ^ 4 * ph ^ 3 := by
  field_simp
  ring

/-- At the sphere's surface, x = 1, the exterior radial factor x − β/x² equals the interior value gin = 3/(kap + 2). This is the condition of continuous temperature. -/
theorem temperature_continuous_at_sphere_surface (kap gin : ℝ) (hkap : 0 < kap) (egin : gin = 3 / (kap + 2)) :
    1 - (kap - 1) / (kap + 2) / 1 ^ 2 = gin := by
  subst egin
  field_simp
  ring

/-- At the sphere's surface, x = 1, the derivative of x − β/x² with respect to x equals kap·gin, with gin = 3/(kap + 2). This is the condition of continuous normal heat flux. -/
theorem normal_heat_flux_continuous_at_sphere_surface (kap gin : ℝ) (hkap : 0 < kap) (egin : gin = 3 / (kap + 2)) :
    deriv (fun x ↦ x - (kap - 1) / (kap + 2) / x ^ 2) 1 = kap * gin := by
  subst egin
  have hder : HasDerivAt (fun x ↦ x - (kap - 1) / (kap + 2) / x ^ 2) _ 1 :=
    (hasDerivAt_id' _).fun_sub ((hasDerivAt_const _ ((kap - 1) / (kap + 2))).fun_div ((hasDerivAt_id' _).fun_pow 2) (by positivity))
  rw [hder.deriv]
  field_simp
  ring

/-- With gin = 3/(kap + 2), the first-order conductivity coefficient (kap − 1)·gin of dilute spheres equals 3 − 9/(kap + 2). -/
theorem conductivity_coefficient_of_dilute_spheres (kap gin : ℝ) (hkap : 0 < kap) (egin : gin = 3 / (kap + 2)) :
    (kap - 1) * gin = 3 - 9 / (kap + 2) := by
  subst egin
  field_simp
  ring

/-- The derivative of (1 + 2·β·ph)/(1 − β·ph) with respect to ph at ph = 0 equals 3·(kap − 1)/(kap + 2), the first-order conductivity coefficient of dilute spheres. -/
theorem slope_at_zero_loading_eq_conductivity_coefficient (kap : ℝ) (hkap : 0 < kap) (hne : 1 - (kap - 1) / (kap + 2) * 0 ≠ 0) :
    deriv (fun ph ↦ (1 + 2 * ((kap - 1) / (kap + 2)) * ph) / (1 - (kap - 1) / (kap + 2) * ph)) 0 = 3 * (kap - 1) / (kap + 2) := by
  have hder : HasDerivAt (fun ph ↦ (1 + 2 * ((kap - 1) / (kap + 2)) * ph) / (1 - (kap - 1) / (kap + 2) * ph)) _ 0 :=
    (((hasDerivAt_id' _).const_mul (2 * ((kap - 1) / (kap + 2)))).const_add 1).fun_div (((hasDerivAt_id' _).const_mul ((kap - 1) / (kap + 2))).const_sub 1) (by positivity)
  rw [hder.deriv]
  ring

end PumpingPowerOfALaminarNanofluid
